import Mathlib

/-!
# Ion-pair yield of an electron cascade and its first correction to constant W

A photon or electron of energy Es starts an electron cascade in a material with one ionisation energy Is and one excitation energy Xs (Xs<Is<2·Xs). Above Is, each collision ionises with constant probability p or excites with probability q=1−p; rs=q/p and aa=Xs/Is. After an ionising collision, the two electrons share the remaining energy with a uniform distribution. Cs is an electron's mean energy when it first lies below Is.

An electron of kinetic energy T and its descendants cause on average g(y) ionisations, where y=(T−Is)/Is. G(s) is the Laplace transform of g, with variable s, and ms is its coefficient of 1/s² at s=0. The large-y form g(y)≃ms·(y+2+rs·aa)−1 is taken as given. At high energy, the energy per ion pair tends to W∞=Is/ms=Is+rs·Xs+Cs, with Cs at its high-energy limit.
-/

open Real

namespace IonPairYieldOfAnElectron

/-- The ion-pair number N = (Es + rs·Xs)/(Is + rs·Xs + Cs) satisfies the energy balance N·(Is + Cs) + rs·(N − 1)·Xs = Es for a photon of energy Es. -/
theorem photon_yield_satisfies_energy_balance (rs Is Xs Cs Es : ℝ) (hrs : 0 < rs) (hIs : 0 < Is) (hXs : 0 < Xs) (hCs : 0 < Cs)
    (hEs : 0 < Es) :
    (Es + rs * Xs) / (Is + rs * Xs + Cs) * (Is + Cs) + rs * ((Es + rs * Xs) / (Is + rs * Xs + Cs) - 1) * Xs = Es := by
  field_simp
  ring

/-- The factor p/(1 − q·exp(−aa·s)) in G, written as 1/(1 + rs − rs·exp(−aa·s)), has derivative −rs·aa with respect to s at s = 0. -/
theorem excitation_factor_slope_at_zero (rs aa : ℝ) (hrs : 0 < rs) (haa : 0 < aa) (hne : 1 + rs - rs * exp ((-aa) * 0) ≠ 0) :
    deriv (fun s ↦ 1 / (1 + rs - rs * exp ((-aa) * s))) 0 = (-rs) * aa := by
  have hder : HasDerivAt (fun s ↦ 1 / (1 + rs - rs * exp ((-aa) * s))) _ 0 :=
    (hasDerivAt_const _ 1).fun_div ((((hasDerivAt_id' _).const_mul (-aa)).exp.const_mul rs).const_sub (1 + rs)) (by positivity)
  rw [hder.deriv]
  norm_num

/-- The expression (ms − s)·exp(2·(1 + rs·aa)·s)/(1 + rs − rs·exp(−aa·s)), which represents s²·G(s) to first order in s, has derivative ms·(2 + rs·aa) − 1 with respect to s at s = 0. -/
theorem first_order_form_of_scaled_transform_slope_at_zero (rs aa ms : ℝ) (hrs : 0 < rs) (haa : 0 < aa) (hms : 0 < ms)
    (hne : 1 + rs - rs * exp ((-aa) * 0) ≠ 0) :
    deriv (fun s ↦ (ms - s) * exp (2 * (1 + rs * aa) * s) / (1 + rs - rs * exp ((-aa) * s))) 0 = ms * (2 + rs * aa) - 1 := by
  have hder : HasDerivAt (fun s ↦ (ms - s) * exp (2 * (1 + rs * aa) * s) / (1 + rs - rs * exp ((-aa) * s))) _ 0 :=
    (((hasDerivAt_id' _).const_sub ms).fun_mul ((hasDerivAt_id' _).const_mul (2 * (1 + rs * aa))).exp).fun_div ((((hasDerivAt_id' _).const_mul (-aa)).exp.const_mul rs).const_sub (1 + rs)) (by positivity)
  rw [hder.deriv]
  simp
  ring

/-- For a photon of energy Es, its own ionisation plus the large-y form of g at the photoelectron's y = (Es − 2·Is)/Is equals (Es + rs·Xs)/W∞, where W∞ = Is/ms. -/
theorem photon_yield_from_large_y_form (rs ms Is Xs Es : ℝ) (hrs : 0 < rs) (hms : 0 < ms) (hIs : 0 < Is) (hXs : 0 < Xs)
    (hEs : 0 < Es) :
    1 + (ms * ((Es - 2 * Is) / Is + 2 + rs * (Xs / Is)) - 1) = (Es + rs * Xs) / (Is / ms) := by
  field_simp
  ring

/-- For an incident electron of kinetic energy Es, the large-y form of g at y = (Es − Is)/Is, with slope Is/W∞, equals (Es − Cs)/W∞. Here W∞ = Is + rs·Xs + Cs, with Cs standing for its high-energy limit. -/
theorem electron_yield_from_large_y_form (rs Is Xs Cs Es : ℝ) (hrs : 0 < rs) (hIs : 0 < Is) (hXs : 0 < Xs) (hCs : 0 < Cs)
    (hEs : 0 < Es) :
    Is / (Is + rs * Xs + Cs) * ((Es - Is) / Is + 2 + rs * Xs / Is) - 1 = (Es - Cs) / (Is + rs * Xs + Cs) := by
  field_simp
  ring

end IonPairYieldOfAnElectron
